import Mathlib

/-!
# Detailed balance in Poole–Frenkel gate leakage

Electrons cross a barrier from gate to channel through traps at temperature T and reverse bias V; sv = qV/kT. Rates obey detailed balance.

For one trap, sx is its energy above the gate Fermi level over kT, fs its gate Fermi occupation, sG the sum of both gate–trap rates, sr the release rate to the channel, and cs the capture rate from it.

For two states equilibrated with gate and channel respectively, ua, ub are their energies and mg, mc their electrochemical potentials, all over kT; focci, foccj are their occupations.

In a barrier of thickness d the field is F = F₀ + V/d = F₀(1 + sK·sv), with sK = kT/(qdF₀). The Poole–Frenkel barrier lowering grows as √F; sB is its zero-bias value over kT. In the slope theorem, sr instead denotes the zero-bias forward flux.
-/

open Real

namespace DetailedBalanceInPooleFrenkelGate

/-- For one trap with gate-to-trap rate sG·fs, trap-to-gate rate sG·(1 − fs) and capture rate cs = sr·exp(−sx − sv), the product of the two rates leading from channel to gate, divided by the product of the two leading from gate to channel, is exp(−qV/kT). -/
theorem single_trap_reverse_to_forward_rate_product_ratio (sr sG sx sv cs fs : ℝ) (hsr : 0 < sr) (hsG : 0 < sG) (hsx : 0 < sx) (hsv : 0 < sv)
    (ecs : cs = sr * exp ((-sx) - sv)) (efs : fs = 1 / (1 + exp sx)) :
    sG * (1 - fs) * cs / (sG * fs * sr) = exp (-sv) := by
  subst efs ecs
  simp only [Real.exp_add, Real.exp_sub, Real.exp_neg]
  field_simp
  ring

/-- For two states with the Fermi occupations of gate and channel, and a backward-to-forward rate ratio exp(ub − ua), the ratio of backward to forward flux is exp(−(mg − mc)), whatever the energies of the states. -/
theorem state_pair_backward_to_forward_flux_ratio (ua ub mg mc focci foccj : ℝ) (hne : focci * (1 - foccj) ≠ 0)
    (efocci : focci = 1 / (1 + exp (ua - mg))) (efoccj : foccj = 1 / (1 + exp (ub - mc))) :
    exp (ub - ua) * foccj * (1 - focci) / (focci * (1 - foccj)) = exp (-(mg - mc)) := by
  subst efoccj efocci
  simp only [Real.exp_add, Real.exp_sub, Real.exp_neg]
  field_simp
  ring

/-- Take the net flux to be a Poole–Frenkel forward flux with a prefactor proportional to the field, multiplied by 1 − exp(−sv). Its derivative with respect to sv = qV/kT at zero bias equals the zero-bias forward flux sr. -/
theorem zero_bias_slope_of_net_flux_eq_forward_flux (sr sB sK : ℝ) (hsr : 0 < sr) (hsB : 0 < sB) (hsK : 0 < sK) :
    deriv (fun sv ↦ (1 + sK * sv) * (sr * exp (sB * (√(1 + sK * sv) - 1))) * (1 - exp (-sv))) 0 = sr := by
  have hder : HasDerivAt (fun sv ↦ (1 + sK * sv) * (sr * exp (sB * (√(1 + sK * sv) - 1))) * (1 - exp (-sv))) _ 0 :=
    ((((hasDerivAt_id' _).const_mul sK).const_add 1).fun_mul (((((((hasDerivAt_id' _).const_mul sK).const_add 1).sqrt (by positivity)).sub_const 1).const_mul sB).exp.const_mul sr)).fun_mul ((hasDerivAt_id' _).fun_neg.exp.const_sub 1)
  rw [hder.deriv]
  norm_num

end DetailedBalanceInPooleFrenkelGate
